import Mathlib

/-!
# Counter recurrences for greedy row-disturbance mitigation in DRAM

Each row in a DRAM pool has an activation counter. A round is a fixed number of activations followed by a mitigation that resets the highest count to zero.

In the first two theorems activations may be divided into real shares. Ms is the number of activations per round, rs the number of rows in the pool, and bs (below Ms) the common count of all rows but one, which stands at zero.

In the last two theorems activations are whole, rs instead means the number of activations per round, and xs is the size of a working set of rows. A sweep activates each member once and takes ⌈xs/rs⌉ rounds, after which that many members are discarded, including all that were reset. For integers, ⌈xs/rs⌉ ≤ (xs + rs − 1)/rs. The theorems treat all variables as positive reals.
-/

open Real

namespace CounterRecurrencesForGreedyRowDisturbance

/-- The level bs + (Ms − bs)/rs, reached by giving bs activations to the row at zero and sharing the remaining Ms − bs evenly among all rs rows, equals (1 − 1/rs)·bs + Ms/rs. -/
theorem level_after_refill_and_even_spreading (Ms bs rs : ℝ) (hMs : 0 < Ms) (hbs : 0 < bs) (hrs : 0 < rs) :
    bs + (Ms - bs) / rs = (1 - 1 / rs) * bs + Ms / rs := by
  ring

/-- When the level bs is replaced by (1 − 1/rs)·bs + Ms/rs, its gap to Ms, the number of activations per round, is multiplied by 1 − 1/rs. -/
theorem level_gap_scales_by_constant_factor (Ms bs rs : ℝ) (hMs : 0 < Ms) (hbs : 0 < bs) (hrs : 0 < rs) :
    Ms - ((1 - 1 / rs) * bs + Ms / rs) = (1 - 1 / rs) * (Ms - bs) := by
  ring

/-- The working-set size xs minus (xs + rs − 1)/rs, the bound on the number of rows discarded in a sweep, equals q·xs − q, where q = 1 − 1/rs and rs is the number of activations per round. -/
theorem sweep_remainder_bound_in_affine_form (xs rs : ℝ) (hxs : 0 < xs) (hrs : 0 < rs) :
    xs - (xs + rs - 1) / rs = (1 - 1 / rs) * xs - (1 - 1 / rs) := by
  field_simp
  ring

/-- With q = 1 − 1/rs, adding rs − 1 to q·xs − q, the lower bound on the number of rows left after a sweep, gives q times the shifted working-set size xs + rs − 1. -/
theorem shifted_sweep_bound_scales_by_constant_factor (xs rs : ℝ) (hxs : 0 < xs) (hrs : 0 < rs) :
    (1 - 1 / rs) * xs - (1 - 1 / rs) + rs - 1 = (1 - 1 / rs) * (xs + rs - 1) := by
  field_simp
  ring

end CounterRecurrencesForGreedyRowDisturbance
